import Mathlib

/-!
# Potential and radial field in a resistive film at a rounded diode corner

A resistive film surrounds the inner electrode of a diode. At a rounded corner it fills a sector between two concentric arcs, on which the electrodes begin. The film is homogeneous and isotropic, with uniform thickness and a conductivity independent of the field. The state is steady, and no current crosses the top face, the bottom face or the two radial edges of the sector. Each electrode is an equipotential and touches the film over its full thickness.

In the plane of the die, r is the distance from the common centre of the arcs, ri the radius of the inner arc, and wl the radial width of the film, so that the outer arc has radius ri + wl. Uv is the potential of the inner electrode, with the outer one at zero. Er is the outward radial component of the electric field at r. The potential in the film is Uv · (1 − log(r/ri) / log(1 + wl/ri)), with natural logarithms.
-/

open Real

namespace PotentialAndRadialFieldInA

/-- The negative derivative of the film potential with respect to r equals the radial field Er = Uv / (r · log(1 + wl/ri)). -/
theorem radial_field_eq_neg_deriv_potential (r ri wl Uv Er : ℝ) (hr : 0 < r) (hri : 0 < ri) (hwl : 0 < wl) (hUv : 0 < Uv)
    (hne : r * log (1 + wl / ri) ≠ 0) (hne1 : log (1 + wl / ri) ≠ 0)
    (eEr : Er = Uv / (r * log (1 + wl / ri))) :
    -deriv (fun r ↦ Uv * (1 - log (r / ri) / log (1 + wl / ri))) r = Er := by
  subst eEr
  have hder : HasDerivAt (fun r ↦ Uv * (1 - log (r / ri) / log (1 + wl / ri))) _ r :=
    (((((hasDerivAt_id' _).div_const ri).log (by positivity)).div_const (log (1 + wl / ri))).const_sub 1).const_mul Uv
  rw [hder.deriv]
  field_simp

/-- At the inner arc, r = ri, the expression for the film potential takes the value Uv. -/
theorem potential_at_inner_electrode (ri wl Uv : ℝ) (hri : 0 < ri) (hwl : 0 < wl) (hUv : 0 < Uv) (hne : log (1 + wl / ri) ≠ 0) :
    Uv * (1 - log (ri / ri) / log (1 + wl / ri)) = Uv := by
  norm_num

end PotentialAndRadialFieldInA
